import Mathlib

/-!
# Mean-field photon number and self-quenching of the one-atom laser

A two-level atom couples resonantly, with rotating-wave coupling constant gs, to a cavity mode with photon loss rate ks. The atom decays at rate ys and is pumped incoherently at rate ps; Gs = ps + ys. Factorising atom–field averages gives mean-field equations for the real field amplitude xa (photon number xa²), the dipole u = −i⟨σ₋⟩ and the inversion xw:

d(xa)/dt = −ks·xa/2 + gs·u,
du/dt = −Gs·u/2 + gs·xa·xw,
d(xw)/dt = Gs·(w0s − xw) − 4·gs·xa·u.

Here w0s = (ps − ys)/Gs is the unsaturated inversion. A stationary field has u = ks·xa/(2·gs). The clamped inversion is wcs = Gs/Gcs, with Gcs = 4·gs²/ks, and G0s is the unsaturated gain. The expression nLs, where positive, is the lasing photon number; nGen is its counterpart when an independent dipole damping rate gp replaces Gs/2. The theorems take all rates, xa and xw positive.
-/

open Real

namespace MeanFieldPhotonNumberAndSelf

/-- The contributions of decay and pump to the rate of change of the inversion add up to Gs·(w0s − xw), a relaxation towards the unsaturated inversion at the rate Gs. -/
theorem decay_and_pump_relax_inversion (ys ps xw Gs w0s : ℝ) (hys : 0 < ys) (hps : 0 < ps) (hxw : 0 < xw) (eGs : Gs = ps + ys)
    (ew0s : w0s = (ps - ys) / Gs) :
    ys * ((-1) - xw) + ps * (1 - xw) = Gs * (w0s - xw) := by
  subst ew0s eGs
  field_simp
  ring

/-- The pump rate times the lower-state population (1 − xw)/2, minus the decay rate times the upper-state population (1 + xw)/2, equals Gs·(w0s − xw)/2. -/
theorem pump_minus_decay_flux_in_terms_of_inversion (ys ps xw Gs w0s : ℝ) (hys : 0 < ys) (hps : 0 < ps) (hxw : 0 < xw) (eGs : Gs = ps + ys)
    (ew0s : w0s = (ps - ys) / Gs) :
    ps * (1 - xw) / 2 - ys * (1 + xw) / 2 = Gs * (w0s - xw) / 2 := by
  subst ew0s eGs
  field_simp
  ring

/-- With the dipole u = ks·xa/(2·gs) and the inversion at wcs, the damping and driving terms of the dipole equation cancel for any positive field amplitude xa. -/
theorem dipole_stationary_at_clamped_inversion (gs ks ys ps xa Gcs Gs wcs : ℝ) (hgs : 0 < gs) (hks : 0 < ks) (hys : 0 < ys)
    (hps : 0 < ps) (hxa : 0 < xa) (eGcs : Gcs = 4 * gs ^ 2 / ks) (eGs : Gs = ps + ys)
    (ewcs : wcs = Gs / Gcs) :
    (-(ps + ys)) * (ks * xa / (2 * gs)) / 2 + gs * xa * wcs + 1 = 1 := by
  subst ewcs eGs eGcs
  field_simp
  ring

/-- With the dipole u = ks·xa/(2·gs) and the inversion at wcs, the right side of the inversion equation equals 2·ks·(nLs − xa²). -/
theorem inversion_rate_at_clamped_inversion (gs ks ys ps xa Gs nLs Gcs wcs : ℝ) (hgs : 0 < gs) (hks : 0 < ks) (hys : 0 < ys)
    (hps : 0 < ps) (hxa : 0 < xa) (eGs : Gs = ps + ys)
    (enLs : nLs = (ps - ys - ks * Gs ^ 2 / (4 * gs ^ 2)) / (2 * ks))
    (eGcs : Gcs = 4 * gs ^ 2 / ks) (ewcs : wcs = Gs / Gcs) :
    (ps + ys) * ((ps - ys) / (ps + ys) - wcs) - 4 * gs * xa * (ks * xa / (2 * gs)) = 2 * ks * (nLs - xa ^ 2) := by
  subst ewcs eGcs enLs eGs
  field_simp
  ring

/-- The squared length wcs² + 4u² of the Bloch vector, with the lasing value u² = ks²·nLs/(4·gs²), equals w0s² − (w0s − wcs)². -/
theorem bloch_vector_length_sq_of_lasing_solution (gs ks ys ps Gs nLs w0s Gcs wcs : ℝ) (hgs : 0 < gs) (hks : 0 < ks) (hys : 0 < ys)
    (hps : 0 < ps) (eGs : Gs = ps + ys)
    (enLs : nLs = (ps - ys - ks * Gs ^ 2 / (4 * gs ^ 2)) / (2 * ks))
    (ew0s : w0s = (ps - ys) / Gs) (eGcs : Gcs = 4 * gs ^ 2 / ks) (ewcs : wcs = Gs / Gcs) :
    wcs ^ 2 + 4 * ks ^ 2 * nLs / (4 * gs ^ 2) = w0s ^ 2 - (w0s - wcs) ^ 2 := by
  subst ewcs eGcs ew0s enLs eGs
  field_simp
  ring

/-- As a function of the pump rate, nLs is a downward parabola with its vertex at ps = 2·gs²/ks − ys, where it has the value gs²/(2·ks²) − ys/ks. -/
theorem photon_number_is_downward_parabola_in_pump (gs ks ys ps Gs nLs : ℝ) (hgs : 0 < gs) (hks : 0 < ks) (hys : 0 < ys) (hps : 0 < ps)
    (eGs : Gs = ps + ys) (enLs : nLs = (ps - ys - ks * Gs ^ 2 / (4 * gs ^ 2)) / (2 * ks)) :
    nLs = gs ^ 2 / (2 * ks ^ 2) - ys / ks - (ps - (2 * gs ^ 2 / ks - ys)) ^ 2 / (8 * gs ^ 2) := by
  subst enLs eGs
  field_simp
  ring

/-- The saturation photon number Gs²/(8·gs²), multiplied by the relative excess G0s/ks − 1 of unsaturated gain over cavity loss, equals nLs. -/
theorem photon_number_from_saturation_and_gain (gs ks ys ps Gs G0s nLs : ℝ) (hgs : 0 < gs) (hks : 0 < ks) (hys : 0 < ys) (hps : 0 < ps)
    (eGs : Gs = ps + ys) (eG0s : G0s = 4 * gs ^ 2 * (ps - ys) / Gs ^ 2)
    (enLs : nLs = (ps - ys - ks * Gs ^ 2 / (4 * gs ^ 2)) / (2 * ks)) :
    Gs ^ 2 / (8 * gs ^ 2) * (G0s / ks - 1) = nLs := by
  subst enLs eG0s eGs
  field_simp
  ring

/-- The derivative of the unsaturated gain 4·gs²·(ps − ys)/(ps + ys)² with respect to the pump rate ps is 4·gs²·(3·ys − ps)/Gs³. -/
theorem deriv_unsaturated_gain_wrt_pump (gs ys ps Gs : ℝ) (hgs : 0 < gs) (hys : 0 < ys) (hps : 0 < ps) (eGs : Gs = ps + ys) :
    deriv (fun ps ↦ 4 * gs ^ 2 * (ps - ys) / (ps + ys) ^ 2) ps = 4 * gs ^ 2 * (3 * ys - ps) / Gs ^ 3 := by
  subst eGs
  have hder : HasDerivAt (fun ps ↦ 4 * gs ^ 2 * (ps - ys) / (ps + ys) ^ 2) _ ps :=
    (((hasDerivAt_id' _).sub_const ys).const_mul (4 * gs ^ 2)).fun_div (((hasDerivAt_id' _).add_const ys).fun_pow 2) (by positivity)
  rw [hder.deriv]
  field_simp
  ring

/-- At the pump rate ps = 3·ys, the unsaturated gain equals gs²/(2·ys). -/
theorem unsaturated_gain_at_pump_three_times_decay (gs ys : ℝ) (hgs : 0 < gs) (hys : 0 < ys) :
    4 * gs ^ 2 * (3 * ys - ys) / (3 * ys + ys) ^ 2 = gs ^ 2 / (2 * ys) := by
  field_simp
  ring

/-- With the dipole damping rate gp, the dipole u = ks·xa/(2·gs) and the inversion ks·gp/(2·gs²), the damping and driving terms of the dipole equation cancel for any positive field amplitude xa. -/
theorem dipole_stationary_with_independent_damping (gs ks xa gp : ℝ) (hgs : 0 < gs) (hks : 0 < ks) (hxa : 0 < xa) (hgp : 0 < gp) :
    (-gp) * (ks * xa / (2 * gs)) + gs * xa * (ks * gp / (2 * gs ^ 2)) + 1 = 1 := by
  field_simp
  ring

/-- With the dipole u = ks·xa/(2·gs) and the inversion ks·gp/(2·gs²), the right side of the inversion equation equals 2·ks·(nGen − xa²). -/
theorem inversion_rate_with_independent_damping (gs ks ys ps xa gp Gs nGen : ℝ) (hgs : 0 < gs) (hks : 0 < ks) (hys : 0 < ys)
    (hps : 0 < ps) (hxa : 0 < xa) (hgp : 0 < gp) (eGs : Gs = ps + ys)
    (enGen : nGen = (ps - ys - ks * gp * Gs / (2 * gs ^ 2)) / (2 * ks)) :
    (ps + ys) * ((ps - ys) / (ps + ys) - ks * gp / (2 * gs ^ 2)) - 4 * gs * xa * (ks * xa / (2 * gs)) = 2 * ks * (nGen - xa ^ 2) := by
  subst enGen eGs
  field_simp
  ring

/-- At a fixed dipole damping rate gp, the derivative of nGen with respect to the pump rate ps is (1 − ks·gp/(2·gs²))/(2·ks), independent of the pump rate. -/
theorem photon_number_slope_constant_at_fixed_dipole_damping (gs ks ys ps gp : ℝ) (hgs : 0 < gs) (hks : 0 < ks) (hys : 0 < ys) (hps : 0 < ps)
    (hgp : 0 < gp) :
    deriv (fun ps ↦ (ps - ys - ks * gp * (ps + ys) / (2 * gs ^ 2)) / (2 * ks)) ps = (1 - ks * gp / (2 * gs ^ 2)) / (2 * ks) := by
  have hder : HasDerivAt (fun ps ↦ (ps - ys - ks * gp * (ps + ys) / (2 * gs ^ 2)) / (2 * ks)) _ ps :=
    (((hasDerivAt_id' _).sub_const ys).fun_sub ((((hasDerivAt_id' _).add_const ys).const_mul (ks * gp)).div_const (2 * gs ^ 2))).div_const (2 * ks)
  rw [hder.deriv]
  ring

end MeanFieldPhotonNumberAndSelf
